import Mathlib

/-!
# Sensitivity of an inferred Cr-to-nitrogen ion flux ratio to the edges of a bias window

A Cr target is sputtered in nitrogen by high-power pulses, and a synchronised substrate bias accelerates the ions that arrive between the times a (early edge) and b (late edge). Time t runs from the moment at which ions begin to arrive. The ratio of Cr-ion to nitrogen-ion number flux is modelled as ρ(t) = K·t·exp(−kk·t) with constants K and kk, and it has the same fixed value λ at both edges. This gives kk = ln(b/a)/(b − a) and ln(ρ(t)/λ) = ln(t/a) − kk·(t − a). The logarithmic slope of ρ, d ln ρ/dt, is 1/t − kk. In the derivatives with respect to an edge, the other edge is held fixed, and kk varies with the edges.
-/

open Real

namespace SensitivityOfAnInferredCrTo

/-- The derivative of the rate constant kk with respect to the early edge a is minus the logarithmic slope of the flux ratio at a, divided by the window length b − a. -/
theorem rate_constant_deriv_early_edge (a b kk : ℝ) (ha : 0 < a) (hb : 0 < b) (hne : b - a ≠ 0)
    (ekk : kk = log (b / a) / (b - a)) :
    deriv (fun a ↦ log (b / a) / (b - a)) a = (-(1 / a - kk)) / (b - a) := by
  subst ekk
  have hder : HasDerivAt (fun a ↦ log (b / a) / (b - a)) _ a :=
    (((hasDerivAt_const _ b).fun_div (hasDerivAt_id' _) (by positivity)).log (by positivity)).fun_div ((hasDerivAt_id' _).const_sub b) hne
  rw [hder.deriv]
  field_simp
  ring

/-- The derivative of the rate constant kk with respect to the late edge b is the logarithmic slope of the flux ratio at b, divided by the window length b − a. -/
theorem rate_constant_deriv_late_edge (a b kk : ℝ) (ha : 0 < a) (hb : 0 < b) (hne : b - a ≠ 0)
    (ekk : kk = log (b / a) / (b - a)) :
    deriv (fun b ↦ log (b / a) / (b - a)) b = (-(kk - 1 / b)) / (b - a) := by
  subst ekk
  have hder : HasDerivAt (fun b ↦ log (b / a) / (b - a)) _ b :=
    (((hasDerivAt_id' _).div_const a).log (by positivity)).fun_div ((hasDerivAt_id' _).sub_const a) hne
  rw [hder.deriv]
  field_simp
  ring

/-- At a fixed time t, the derivative of ln(ρ(t)/λ) with respect to the early edge a is minus the logarithmic slope of the flux ratio at a, times (b − t)/(b − a). -/
theorem log_flux_ratio_deriv_early_edge (t a b kk : ℝ) (ht : 0 < t) (ha : 0 < a) (hb : 0 < b) (hne : b - a ≠ 0)
    (ekk : kk = log (b / a) / (b - a)) :
    deriv (fun a ↦ log (t / a) - log (b / a) / (b - a) * (t - a)) a = (-(1 / a - kk)) * (b - t) / (b - a) := by
  subst ekk
  have hder : HasDerivAt (fun a ↦ log (t / a) - log (b / a) / (b - a) * (t - a)) _ a :=
    (((hasDerivAt_const _ t).fun_div (hasDerivAt_id' _) (by positivity)).log (by positivity)).fun_sub (((((hasDerivAt_const _ b).fun_div (hasDerivAt_id' _) (by positivity)).log (by positivity)).fun_div ((hasDerivAt_id' _).const_sub b) hne).fun_mul ((hasDerivAt_id' _).const_sub t))
  rw [hder.deriv]
  field_simp
  ring

/-- At a fixed time t, the derivative of ln(ρ(t)/λ) with respect to the late edge b is minus the logarithmic slope of the flux ratio at b, times (t − a)/(b − a). -/
theorem log_flux_ratio_deriv_late_edge (t a b kk : ℝ) (ht : 0 < t) (ha : 0 < a) (hb : 0 < b) (hne : b - a ≠ 0)
    (ekk : kk = log (b / a) / (b - a)) :
    deriv (fun b ↦ log (t / a) - log (b / a) / (b - a) * (t - a)) b = (kk - 1 / b) * (t - a) / (b - a) := by
  subst ekk
  have hder : HasDerivAt (fun b ↦ log (t / a) - log (b / a) / (b - a) * (t - a)) _ b :=
    (((((hasDerivAt_id' _).div_const a).log (by positivity)).fun_div ((hasDerivAt_id' _).sub_const a) hne).mul_const (t - a)).const_sub (log (t / a))
  rw [hder.deriv]
  field_simp
  ring

end SensitivityOfAnInferredCrTo
